import Mathlib

/-!
# Electron surplus and potential step of a passivated tetrahedral (001) slab

The back face of a tetrahedral slab is cut along (001). Each face atom has two cut bonds, each closed by a neutral pseudo-hydrogen. m is the number of valence electrons of the face atom, which gives m/4 to each of its four bonds. Z is the nuclear charge of the pseudo-hydrogen in units of e, equal to the number of electrons it gives to its bond. Premise: each bond holds two electrons below the gap, so the surplus per cut bond is m/4 + Z − 2 electrons; a negative surplus means holes.

Charge moved between the faces is modelled as two uniform sheets with charge per area +sg at position 0 (back) and −sg at position t (front), so t is their distance. ep is the absolute permittivity of the medium. The potential at position x is taken as −(sg/(2·ep))·(|x| − |x − t|).
-/

open Real

namespace ElectronSurplusAndPotentialStepOf

/-- The electrostatic potential at the negative front sheet minus that at the positive back sheet is −sg·t/ep. -/
theorem potential_front_sheet_minus_back_sheet (sg ep t : ℝ) (hsg : 0 < sg) (hep : 0 < ep) (ht : 0 < t) :
    (-(sg / (2 * ep))) * (|t| - |t - t|) - (-(sg / (2 * ep))) * (|0| - |0 - t|) = (-sg) * t / ep := by
  grind

/-- The electron surplus of the two cut bonds of a face atom has the derivative 2 with respect to the nuclear charge Z of the pseudo-hydrogen, at fixed m. -/
theorem deriv_cut_bond_surplus_wrt_passivant_nuclear_charge (m Z : ℝ) (hm : 0 < m) (hZ : 0 < Z) :
    deriv (fun Z ↦ 2 * (m / 4 + Z - 2)) Z = 2 := by
  have hder : HasDerivAt (fun Z ↦ 2 * (m / 4 + Z - 2)) _ Z :=
    (((hasDerivAt_id' _).const_add (m / 4)).sub_const 2).const_mul 2
  rw [hder.deriv]
  ring

/-- The electron surplus of the two cut bonds of a face atom has the derivative 1/2 with respect to the number m of valence electrons of that atom, at fixed Z. -/
theorem deriv_cut_bond_surplus_wrt_valence_electrons (m Z : ℝ) (hm : 0 < m) (hZ : 0 < Z) :
    deriv (fun m ↦ 2 * (m / 4 + Z - 2)) m = 1 / 2 := by
  have hder : HasDerivAt (fun m ↦ 2 * (m / 4 + Z - 2)) _ m :=
    ((((hasDerivAt_id' _).div_const 4).add_const Z).sub_const 2).const_mul 2
  rw [hder.deriv]
  ring

end ElectronSurplusAndPotentialStepOf
